import Mathlib

/-!
# Hopping across a periodic staircase with three rows per terrace: a drift-free coordinate and its mean square jumps

A molecule hops between neighbouring rows of a stepped surface at uniform temperature, with no applied force. Energies and rates are periodic. Here a terrace has three rows at unit spacing, so the period is L = 3. Bond i joins rows i and i + 1; bond 3 leads to row 1 of the next terrace.

k1, k2, k3 are the positive forward rates across the bonds and q1, q2, q3 the backward rates. g1, g2, g3 are the rows' positive Boltzmann weights, with sum Z3, so row i has equilibrium probability gᵢ/Z3. Detailed balance is assumed: qᵢ = kᵢgᵢ/gᵢ₊₁, with g₄ = g₁. R3 is the sum of 1/(gᵢkᵢ) over the three bonds. dy1, dy2, dy3 are the increments of an auxiliary coordinate y across the bonds, dyᵢ = 3/(gᵢkᵢR3), which add up to one period.
-/

open Real

namespace HoppingAcrossAPeriodicStaircaseWith

/-- For a molecule in row 1, rate times jump length in y is the same for the forward hop across bond 1 and the backward hop across bond 3. The mean rate of change of y from this row is thus zero. -/
theorem auxiliary_coordinate_no_drift_from_row_one (k1 k2 k3 g1 g2 g3 R3 dy1 dy3 q3 : ℝ) (hk1 : 0 < k1) (hk2 : 0 < k2) (hk3 : 0 < k3)
    (hg1 : 0 < g1) (hg2 : 0 < g2) (hg3 : 0 < g3)
    (eR3 : R3 = 1 / (g1 * k1) + 1 / (g2 * k2) + 1 / (g3 * k3))
    (edy1 : dy1 = 3 / (g1 * k1 * R3)) (edy3 : dy3 = 3 / (g3 * k3 * R3))
    (eq3 : q3 = k3 * g3 / g1) :
    k1 * dy1 = q3 * dy3 := by
  subst eq3 edy3 edy1 eR3
  field_simp

/-- For a molecule in row 2, rate times jump length in y is the same for the forward hop across bond 2 and the backward hop across bond 1. The mean rate of change of y from this row is thus zero. -/
theorem auxiliary_coordinate_no_drift_from_row_two (k1 k2 k3 g1 g2 g3 R3 dy1 dy2 q1 : ℝ) (hk1 : 0 < k1) (hk2 : 0 < k2) (hk3 : 0 < k3)
    (hg1 : 0 < g1) (hg2 : 0 < g2) (hg3 : 0 < g3)
    (eR3 : R3 = 1 / (g1 * k1) + 1 / (g2 * k2) + 1 / (g3 * k3))
    (edy1 : dy1 = 3 / (g1 * k1 * R3)) (edy2 : dy2 = 3 / (g2 * k2 * R3))
    (eq1 : q1 = k1 * g1 / g2) :
    k2 * dy2 = q1 * dy1 := by
  subst eq1 edy2 edy1 eR3
  field_simp

/-- The squared jump lengths in y, weighted by their rates, summed over both hops out of a row and averaged over the three rows with the equilibrium probabilities, equal 2L²/(Z3·R3), with L² = 9. -/
theorem equilibrium_mean_square_jump_rate (k1 k2 k3 g1 g2 g3 R3 Z3 dy1 dy2 dy3 q1 q2 q3 : ℝ) (hk1 : 0 < k1) (hk2 : 0 < k2)
    (hk3 : 0 < k3) (hg1 : 0 < g1) (hg2 : 0 < g2) (hg3 : 0 < g3)
    (eR3 : R3 = 1 / (g1 * k1) + 1 / (g2 * k2) + 1 / (g3 * k3)) (eZ3 : Z3 = g1 + g2 + g3)
    (edy1 : dy1 = 3 / (g1 * k1 * R3)) (edy2 : dy2 = 3 / (g2 * k2 * R3))
    (edy3 : dy3 = 3 / (g3 * k3 * R3)) (eq1 : q1 = k1 * g1 / g2) (eq2 : q2 = k2 * g2 / g3)
    (eq3 : q3 = k3 * g3 / g1) :
    (g1 * (k1 * dy1 ^ 2 + q3 * dy3 ^ 2) + g2 * (k2 * dy2 ^ 2 + q1 * dy1 ^ 2) + g3 * (k3 * dy3 ^ 2 + q2 * dy2 ^ 2)) / Z3 = 2 * 9 / (Z3 * R3) := by
  subst eq3 eq2 eq1 edy3 edy2 edy1 eZ3 eR3
  field_simp
  ring

end HoppingAcrossAPeriodicStaircaseWith
